import Mathlib

/-!
# Elastic constants in plane stress and plane strain, and the tip deflection of a cantilever

A linear, homogeneous, isotropic elastic body with small strains is loaded in the xy plane. Ys is its Young's modulus, ns its Poisson's ratio and Gs = Ys/(2(1 + ns)) its shear modulus. Replacing Ys by Ep = Ys/(1 − ns²) and ns by nuP = ns/(1 − ns) turns the in-plane equations of plane stress into those of plane strain.

The cantilever lies along x and has length Ls, height hs along y and width bs along z. Js = bs·hs³/12 is the second moment of area of its section. A force Ps along +y acts on the end x = Ls, and there is no body force. At the support, the point x = y = 0 of the axis is fixed, and the y-derivative of the x-displacement vanishes there.
-/

open Real

namespace ElasticConstantsInPlaneStressAnd

/-- The shear modulus computed from the plane strain constants Ep and nuP equals the shear modulus Gs of the material. -/
theorem shear_modulus_unchanged_by_plane_strain_substitution (Ys ns Ep Gs nuP : ℝ) (hYs : 0 < Ys) (hns : 0 < ns) (hne : 1 - ns ^ 2 ≠ 0)
    (hne1 : 1 - ns ≠ 0) (hne2 : 2 * (1 + nuP) ≠ 0) (eEp : Ep = Ys / (1 - ns ^ 2))
    (eGs : Gs = Ys / (2 * (1 + ns))) (enuP : nuP = ns / (1 - ns)) :
    Ep / (2 * (1 + nuP)) = Gs := by
  subst enuP eGs eEp
  field_simp
  ring

/-- One minus the plane strain constant nuP equals (1 − 2ns)/(1 − ns), where ns is the Poisson's ratio of the material. -/
theorem one_sub_plane_strain_poisson_ratio (ns nuP : ℝ) (hns : 0 < ns) (hne : 1 - ns ≠ 0) (enuP : nuP = ns / (1 - ns)) :
    1 - nuP = (1 - 2 * ns) / (1 - ns) := by
  subst enuP
  field_simp
  ring

/-- The Young's modulus of the material is recovered from the plane strain constants as Ep(1 + 2nuP)/(1 + nuP)². -/
theorem young_modulus_from_plane_strain_constants (Ys ns Ep nuP : ℝ) (hYs : 0 < Ys) (hns : 0 < ns) (hne : 1 - ns ^ 2 ≠ 0)
    (hne1 : 1 - ns ≠ 0) (hne2 : (1 + nuP) ^ 2 ≠ 0) (eEp : Ep = Ys / (1 - ns ^ 2))
    (enuP : nuP = ns / (1 - ns)) :
    Ep * (1 + 2 * nuP) / (1 + nuP) ^ 2 = Ys := by
  subst enuP eEp
  field_simp
  ring

/-- The Poisson's ratio of the material is recovered from the plane strain constant as nuP/(1 + nuP). -/
theorem poisson_ratio_from_plane_strain_constant (ns nuP : ℝ) (hns : 0 < ns) (hne : 1 - ns ≠ 0) (hne1 : 1 + nuP ≠ 0)
    (enuP : nuP = ns / (1 - ns)) :
    nuP / (1 + nuP) = ns := by
  subst enuP
  field_simp
  ring

/-- The plane stress expression for the y-displacement, evaluated on the beam axis at the loaded end, equals the sum of the bending term Ps·Ls³/(3·Ys·Js) and the shear term Ps·hs²·Ls/(8·Gs·Js). -/
theorem plane_stress_tip_deflection_eq_bending_add_shear (Ys Ps Ls hs bs ns Gs Js : ℝ) (hYs : 0 < Ys) (hPs : 0 < Ps) (hLs : 0 < Ls) (hhs : 0 < hs)
    (hbs : 0 < bs) (hns : 0 < ns) (eGs : Gs = Ys / (2 * (1 + ns)))
    (eJs : Js = bs * hs ^ 3 / 12) :
    ns * Ps * (Ls - Ls) * 0 ^ 2 / (2 * Ys * (bs * hs ^ 3 / 12)) + Ps / (Ys * (bs * hs ^ 3 / 12)) * (Ls * Ls ^ 2 / 2 - Ls ^ 3 / 6) + Ps * hs ^ 2 * Ls / (8 * (Ys / (2 * (1 + ns))) * (bs * hs ^ 3 / 12)) = Ps * Ls ^ 3 / (3 * Ys * Js) + Ps * hs ^ 2 * Ls / (8 * Gs * Js) := by
  subst eJs eGs
  ring

end ElasticConstantsInPlaneStressAnd
